import Mathlib

/-!
# Probabilistic bits: junction relaxation, local field and max-cut weights

A magnetic tunnel junction, used as a probabilistic bit, jumps into state +1 at rate r₀·exp(u) and into −1 at rate r₀·exp(−u). Here u = ΔI/Ic (Δ: zero-current barrier over thermal energy; I: constant current; Ic: current at which one barrier vanishes). The zero-current rate r₀ is written rr or bb; hh is time; p0 is the probability of +1, instantaneous in the rate equation and initial in its solution. These variables are taken positive.

Three bits m1, m2, m3 = ±1 have symmetric couplings J12, J13, J23, no self-coupling, biases h1, h2, h3, and dimensionless energy E. Ideal bits updated in turn sample Boltzmann weights exp(−bE), with gain b. For max-cut on the five-node ring 1–2–3–4–5–1 with chord 2–5, couplings are −1 on edges and otherwise zero, biases vanish, and each cut edge (joining opposite bits) contributes a weight factor y = exp(2b).
-/

open Real

namespace ProbabilisticBitsJunctionRelaxationLocalField

/-- The probability flow into state +1 minus the flow out of it equals r₀·exp(u) − Γ·p0, where Γ = 2r₀·cosh u. -/
theorem gain_minus_loss_eq_linear_relaxation (u rr p0 : ℝ) (hu : 0 < u) (hrr : 0 < rr) (hp0 : 0 < p0) :
    rr * exp u * (1 - p0) - rr * exp (-u) * p0 = rr * exp u - 2 * rr * cosh u * p0 := by
  simp only [Real.sinh_eq, Real.cosh_eq, Real.tanh_eq_sinh_div_cosh]
  field_simp
  ring

/-- The function p(t) = p∞ + (p0 − p∞)·exp(−Γt), with p∞ = (1 + tanh u)/2 and Γ = 2r₀·cosh u, satisfies the rate equation dp/dt + Γp = r₀·exp(u). -/
theorem exponential_relaxation_solves_rate_equation (u p0 bb hh : ℝ) (hu : 0 < u) (hp0 : 0 < p0) (hbb : 0 < bb) (hhh : 0 < hh) :
    deriv (fun hh ↦ (1 + tanh u) / 2 + (p0 - (1 + tanh u) / 2) * exp ((-2) * bb * cosh u * hh)) hh + 2 * bb * cosh u * ((1 + tanh u) / 2 + (p0 - (1 + tanh u) / 2) * exp ((-2) * bb * cosh u * hh)) = bb * exp u := by
  have hder : HasDerivAt (fun hh ↦ (1 + tanh u) / 2 + (p0 - (1 + tanh u) / 2) * exp ((-2) * bb * cosh u * hh)) _ hh :=
    (((hasDerivAt_id' _).const_mul ((-2) * bb * cosh u)).exp.const_mul (p0 - (1 + tanh u) / 2)).const_add ((1 + tanh u) / 2)
  rw [hder.deriv]
  simp only [Real.sinh_eq, Real.cosh_eq, Real.tanh_eq_sinh_div_cosh]
  field_simp
  ring

/-- The stationary probability of state +1, given by the ratio exp(u)/(2 cosh u) of the rate into +1 to the sum of both rates, equals (1 + tanh u)/2. -/
theorem stationary_prob_plus_eq_half_one_add_tanh (u : ℝ) (hu : 0 < u) :
    exp u / (2 * cosh u) = (1 + tanh u) / 2 := by
  simp only [Real.sinh_eq, Real.cosh_eq, Real.tanh_eq_sinh_div_cosh]
  field_simp
  ring

/-- The stationary probability of state −1, given by the ratio exp(−u)/(2 cosh u) of the rate into −1 to the sum of both rates, equals (1 − tanh u)/2. -/
theorem stationary_prob_minus_eq_half_one_sub_tanh (u : ℝ) (hu : 0 < u) :
    exp (-u) / (2 * cosh u) = (1 - tanh u) / 2 := by
  simp only [Real.sinh_eq, Real.cosh_eq, Real.tanh_eq_sinh_div_cosh]
  field_simp
  ring

/-- The derivative of the three-bit energy with respect to m2, treated as a real variable, is minus the local field J12·m1 + J23·m3 + h2 of bit 2. -/
theorem three_bit_energy_deriv_eq_neg_local_field (J12 J13 J23 h1 h2 h3 m1 m2 m3 : ℝ) :
    deriv (fun m2 ↦ (-(J12 * m1 * m2 + J13 * m1 * m3 + J23 * m2 * m3)) - (h1 * m1 + h2 * m2 + h3 * m3)) m2 = -(J12 * m1 + J23 * m3 + h2) := by
  have hder : HasDerivAt (fun m2 ↦ (-(J12 * m1 * m2 + J13 * m1 * m3 + J23 * m2 * m3)) - (h1 * m1 + h2 * m2 + h3 * m3)) _ m2 :=
    ((((hasDerivAt_id' _).const_mul (J12 * m1)).add_const (J13 * m1 * m3)).fun_add (((hasDerivAt_id' _).const_mul J23).mul_const m3)).fun_neg.fun_sub ((((hasDerivAt_id' _).const_mul h2).const_add (h1 * m1)).add_const (h3 * m3))
  rw [hder.deriv]
  ring

/-- For the five-node ring with chord 2–5, the weight 2·y·2y·(3y + y³) of the configurations with bits 2 and 5 opposite and the weight 2(1 + y²)(1 + 3y²) of those with these bits equal add up to 2 + 8y² + 12y³ + 6y⁴ + 4y⁵. -/
theorem ring_with_chord_cut_weight_sum_expansion (y : ℝ) (hy : 0 < y) :
    2 * y * 2 * y * (3 * y + y ^ 3) + 2 * (1 + y ^ 2) * (1 + 3 * y ^ 2) = 2 + 8 * y ^ 2 + 12 * y ^ 3 + 6 * y ^ 4 + 4 * y ^ 5 := by
  ring

end ProbabilisticBitsJunctionRelaxationLocalField
